import Mathlib

/-!
# Hubbard's exchange vertex and local-field factor of the electron gas

A uniform, spin-unpolarized electron gas at zero temperature, with Fermi wave number kF, responds to a weak static potential of wave number q. Hartree atomic units are used. N0 = kF/π² is the free density of states at the Fermi level (both spins), qTF2 = 4π·N0 the squared Thomas–Fermi wave number, and vq = 4π/q² the Coulomb interaction. The free-electron polarizability is chi0 = −chi, with chi > 0.

Hubbard's approximation to the exchange ladder uses free propagators and replaces each rung by wq = 4π/(q² + xi·kF²), with a constant xi > 0 (Hubbard takes xi = 1). The vertex Gam then obeys Gam = 1 − wq·chi0·Gam/2, and the proper polarizability is P = chi0·Gam. The local-field factor G is defined by 1/P = 1/chi0 + vq·G; Gxi denotes q²/(2(q² + xi·kF²)). The density response to the external potential is 1/(1/P − vq).
-/

open Real

namespace HubbardSExchangeVertexAndLocal

/-- The ratio qTF2/(4kF²), which measures the strength of exchange, equals 1/(π·kF). -/
theorem exchange_coupling_from_thomas_fermi_wave_number (kF N0 qTF2 : ℝ) (hkF : 0 < kF) (eN0 : N0 = kF / π ^ 2) (eqTF2 : qTF2 = 4 * π * N0) :
    qTF2 / (4 * kF ^ 2) = 1 / (π * kF) := by
  subst eqTF2 eN0
  field_simp

/-- The vertex Gam = 1/(1 + wq·chi0/2), with nonzero denominator, satisfies the vertex equation Gam = 1 − wq·chi0·Gam/2. -/
theorem hubbard_vertex_solves_algebraic_vertex_equation (kF q xi chi chi0 wq Gam : ℝ) (hkF : 0 < kF) (hq : 0 < q) (hxi : 0 < xi) (hchi : 0 < chi)
    (hne : 1 + wq * chi0 / 2 ≠ 0) (echi0 : chi0 = -chi)
    (ewq : wq = 4 * π / (q ^ 2 + xi * kF ^ 2)) (eGam : Gam = 1 / (1 + wq * chi0 / 2)) :
    Gam = 1 - wq * chi0 * Gam / 2 := by
  subst eGam ewq echi0
  grind

/-- For the vertex Gam = 1/(1 + wq·chi0/2), with nonzero denominator, the local-field factor (1/P − 1/chi0)/vq with P = chi0·Gam equals Gxi = q²/(2(q² + xi·kF²)). -/
theorem local_field_factor_of_hubbard_vertex (kF q xi chi chi0 wq Gam Gxi vq : ℝ) (hkF : 0 < kF) (hq : 0 < q) (hxi : 0 < xi)
    (hchi : 0 < chi) (hne : 1 + wq * chi0 / 2 ≠ 0) (hne1 : chi0 * Gam ≠ 0) (hne2 : chi0 ≠ 0)
    (echi0 : chi0 = -chi) (ewq : wq = 4 * π / (q ^ 2 + xi * kF ^ 2))
    (eGam : Gam = 1 / (1 + wq * chi0 / 2)) (eGxi : Gxi = q ^ 2 / (2 * (q ^ 2 + xi * kF ^ 2)))
    (evq : vq = 4 * π / q ^ 2) :
    (1 / (chi0 * Gam) - 1 / chi0) / vq = Gxi := by
  subst evq eGxi eGam ewq echi0
  field_simp
  ring

/-- With 1/P = 1/chi0 + vq·Gxi, the density response 1/(1/P − vq) equals chi0/(1 − vq·(1 − Gxi)·chi0), provided the denominators are nonzero. -/
theorem full_response_with_hubbard_local_field_factor (kF q xi chi Gxi chi0 vq : ℝ) (hkF : 0 < kF) (hq : 0 < q) (hxi : 0 < xi) (hchi : 0 < chi)
    (hne : 1 / chi0 + vq * Gxi - vq ≠ 0) (hne1 : chi0 ≠ 0)
    (hne2 : 1 - vq * (1 - Gxi) * chi0 ≠ 0) (eGxi : Gxi = q ^ 2 / (2 * (q ^ 2 + xi * kF ^ 2)))
    (echi0 : chi0 = -chi) (evq : vq = 4 * π / q ^ 2) :
    1 / (1 / chi0 + vq * Gxi - vq) = chi0 / (1 - vq * (1 - Gxi) * chi0) := by
  subst evq echi0 eGxi
  grind

end HubbardSExchangeVertexAndLocal
